import Mathlib

/-!
# Burial and escape of indium at a moving step

During the growth of InGaN on a miscut surface, a site at a step edge has just received an indium atom. The step advances by one lattice spacing at random with constant rate kk, which buries the atom on the site. Until then, the indium escapes at constant rate qq. Gallium fills a vacated site at once and stays, and buried indium stays too. The time since the indium arrived is t.

In this model, the indium is still exposed at time t with probability exp(−(kk + qq)·t). It is buried with probability kk/(kk + qq)·(1 − exp(−(kk + qq)·t)), and gallium has replaced it with probability qq/(kk + qq)·(1 − exp(−(kk + qq)·t)).
-/

open Real

namespace BurialAndEscapeOfIndiumAt

/-- The time derivative of the probability that the indium is buried equals the step's advance rate times the probability that the indium is still exposed. -/
theorem deriv_buried_probability_eq_advance_rate_mul_exposed (kk qq t : ℝ) (hkk : 0 < kk) (hqq : 0 < qq) (ht : 0 < t) :
    deriv (fun t ↦ kk / (kk + qq) * (1 - exp ((-(kk + qq)) * t))) t = kk * exp ((-(kk + qq)) * t) := by
  have hder : HasDerivAt (fun t ↦ kk / (kk + qq) * (1 - exp ((-(kk + qq)) * t))) _ t :=
    (((hasDerivAt_id' _).const_mul (-(kk + qq))).exp.const_sub 1).const_mul (kk / (kk + qq))
  rw [hder.deriv]
  field_simp

/-- The time derivative of the probability that gallium has replaced the indium equals the escape rate times the probability that the indium is still exposed. -/
theorem deriv_replaced_probability_eq_escape_rate_mul_exposed (kk qq t : ℝ) (hkk : 0 < kk) (hqq : 0 < qq) (ht : 0 < t) :
    deriv (fun t ↦ qq / (kk + qq) * (1 - exp ((-(kk + qq)) * t))) t = qq * exp ((-(kk + qq)) * t) := by
  have hder : HasDerivAt (fun t ↦ qq / (kk + qq) * (1 - exp ((-(kk + qq)) * t))) _ t :=
    (((hasDerivAt_id' _).const_mul (-(kk + qq))).exp.const_sub 1).const_mul (qq / (kk + qq))
  rw [hder.deriv]
  field_simp

end BurialAndEscapeOfIndiumAt
